import Mathlib

/-!
# Floating-gate potential and slopes of a net injection current with two balances

The floating gate of a memory cell carries the net charge qf and has the potential VF. It couples through constant capacitances C1, C2, C3, C4 to four terminals (control gate, drain, source, body) at the potentials W1, W2, W3, W4. Contact potential differences are set to zero.

Injected electrons lower the charge and injected holes raise it. At fixed drain and body bias, the net current N, the electron current minus the hole current (both taken as magnitudes), is modelled as N(x) = k1·(x − p1)·(p2 − x). Here x is the floating-gate potential, k1 is a constant coefficient, and p1 and p2 are the two balance potentials, at which the currents cancel.

The theorems take the capacitances, the terminal potentials, qf, k1, p1 and p2 to be positive.
-/

open Real

namespace FloatingGatePotentialAndSlopesOf

/-- If the floating-gate potential is VF = (C1·W1 + C2·W2 + C3·W3 + C4·W4 + qf)/(C1 + C2 + C3 + C4), the charges on the four capacitors add up to the floating-gate charge qf. -/
theorem capacitor_charges_sum_to_floating_gate_charge (C1 C2 C3 C4 W1 W2 W3 W4 qf VF : ℝ) (hC1 : 0 < C1) (hC2 : 0 < C2) (hC3 : 0 < C3)
    (hC4 : 0 < C4) (hW1 : 0 < W1) (hW2 : 0 < W2) (hW3 : 0 < W3) (hW4 : 0 < W4) (hqf : 0 < qf)
    (eVF : VF = (C1 * W1 + C2 * W2 + C3 * W3 + C4 * W4 + qf) / (C1 + C2 + C3 + C4)) :
    C1 * (VF - W1) + C2 * (VF - W2) + C3 * (VF - W3) + C4 * (VF - W4) = qf := by
  subst eVF
  field_simp
  ring

/-- At the balance potential p1, the derivative of the model net current with respect to the floating-gate potential is k1·(p2 − p1). -/
theorem net_current_slope_at_first_balance (k1 p1 p2 : ℝ) (hk1 : 0 < k1) (hp1 : 0 < p1) (hp2 : 0 < p2) :
    deriv (fun x ↦ k1 * (x - p1) * (p2 - x)) p1 = k1 * (p2 - p1) := by
  have hder : HasDerivAt (fun x ↦ k1 * (x - p1) * (p2 - x)) _ p1 :=
    (((hasDerivAt_id' _).sub_const p1).const_mul k1).fun_mul ((hasDerivAt_id' _).const_sub p2)
  rw [hder.deriv]
  ring

/-- At the balance potential p2, the derivative of the model net current with respect to the floating-gate potential is −k1·(p2 − p1). -/
theorem net_current_slope_at_second_balance (k1 p1 p2 : ℝ) (hk1 : 0 < k1) (hp1 : 0 < p1) (hp2 : 0 < p2) :
    deriv (fun x ↦ k1 * (x - p1) * (p2 - x)) p2 = (-k1) * (p2 - p1) := by
  have hder : HasDerivAt (fun x ↦ k1 * (x - p1) * (p2 - x)) _ p2 :=
    (((hasDerivAt_id' _).sub_const p1).const_mul k1).fun_mul ((hasDerivAt_id' _).const_sub p2)
  rw [hder.deriv]
  ring

end FloatingGatePotentialAndSlopesOf
